import Mathlib

/-!
# Temperature modes in the heat-spreading lid of a GPU die

A square die delivers a steady, uniform heat flux into a wider, centred square lid of side L, thickness ts and constant thermal conductivity ks, with adiabatic free faces. The entering flux is expanded in Fourier modes with integer indices m, n; lam = 2π√(m² + n²)/L is the wavenumber of a non-uniform mode. The height z runs from the die side (z = 0) to the cooled upper face (z = ts). Temperatures are measured above the coolant's, and the upward flux is −ks times the temperature's derivative with respect to z.

By Laplace's equation, a mode's temperature is proportional to sinh(lam·(ts − z)) if the upper face is isothermal. Under local cooling, that face's temperature instead equals rs times the local flux, where rs is the interface-plus-sink resistance of unit area. The parameters lam, ks, ts and rs are positive.
-/

open Real

namespace TemperatureModesInTheHeatSpreading

/-- For an isothermal upper face, the mode profile sinh(lam·(ts − z))/(ks·lam·cosh(lam·ts)) carries unit upward heat flux at the die side, z = 0. -/
theorem isothermal_mode_has_unit_entering_flux (lam ks ts : ℝ) (hlam : 0 < lam) (hks : 0 < ks) (hts : 0 < ts) :
    (-ks) * deriv (fun z ↦ sinh (lam * (ts - z)) / (ks * lam * cosh (lam * ts))) 0 = 1 := by
  have hder : HasDerivAt (fun z ↦ sinh (lam * (ts - z)) / (ks * lam * cosh (lam * ts))) _ 0 :=
    (((hasDerivAt_id' _).const_sub ts).const_mul lam).sinh.div_const (ks * lam * cosh (lam * ts))
  rw [hder.deriv]
  field_simp
  ring

/-- At the die side, z = 0, the unit-flux mode profile for an isothermal upper face has the value (ts/ks)·tanh(lam·ts)/(lam·ts). -/
theorem isothermal_mode_temperature_at_die_side (lam ks ts : ℝ) (hlam : 0 < lam) (hks : 0 < ks) (hts : 0 < ts) :
    sinh (lam * (ts - 0)) / (ks * lam * cosh (lam * ts)) = ts / ks * tanh (lam * ts) / (lam * ts) := by
  simp only [Real.sinh_eq, Real.cosh_eq, Real.tanh_eq_sinh_div_cosh]
  field_simp
  ring

/-- The mode profile rs·cosh(lam·(ts − z)) + sinh(lam·(ts − z))/(ks·lam) satisfies the local cooling condition: at the upper face, z = ts, its temperature equals rs times its upward heat flux. -/
theorem mode_satisfies_local_cooling_condition (lam ks ts rs : ℝ) (hlam : 0 < lam) (hks : 0 < ks) (hts : 0 < ts) (hrs : 0 < rs) :
    rs * cosh (lam * (ts - ts)) + sinh (lam * (ts - ts)) / (ks * lam) = (-rs) * ks * deriv (fun z ↦ rs * cosh (lam * (ts - z)) + sinh (lam * (ts - z)) / (ks * lam)) ts := by
  have hder : HasDerivAt (fun z ↦ rs * cosh (lam * (ts - z)) + sinh (lam * (ts - z)) / (ks * lam)) _ ts :=
    ((((hasDerivAt_id' _).const_sub ts).const_mul lam).cosh.const_mul rs).fun_add ((((hasDerivAt_id' _).const_sub ts).const_mul lam).sinh.div_const (ks * lam))
  rw [hder.deriv]
  simp only [Real.sinh_eq, Real.cosh_eq, Real.tanh_eq_sinh_div_cosh]
  field_simp
  ring

end TemperatureModesInTheHeatSpreading
